import Mathlib

/-!
# Methane Perturbations and a Hydrogen Pulse in a CH₄–CO–OH Box

In a well-mixed box, OH oxidises CH₄, CO and H₂. Each oxidised CH₄ yields one CO, which consumes a further OH; CO and OH are quasi-steady, and no OH is regenerated. With x and y the concentrations of CH₄ and H₂, this gives [OH] = p/(2·a1·x + a4·y + a3). Here a1 and a4 are the rate constants of OH with CH₄ and H₂, a3 is the first-order loss rate of OH to other partners, and p is the OH source minus the CO source other than methane oxidation. ad is the rate constant of H₂ surface uptake. At y = 0, taus = 1/(a1·[OH]) is the methane lifetime and ss = 2·a1·x/(2·a1·x + a3).

For a pulse of H₂ at time t = 0, w and b are the decay rates of H₂ and of a small methane perturbation. ms is the methane excess divided by its initial growth rate.
-/

open Real

namespace MethanePerturbationsAndAHydrogenPulse

/-- Without H₂, the derivative of the logarithm of the methane lifetime with respect to the logarithm of the methane concentration is ss. -/
theorem methane_lifetime_log_sensitivity (a1 a3 x p ss : ℝ) (ha1 : 0 < a1) (ha3 : 0 < a3) (hx : 0 < x) (hp : 0 < p)
    (ess : ss = 2 * a1 * x / (2 * a1 * x + a3)) :
    x * deriv (fun x ↦ log ((2 * a1 * x + a3) / (a1 * p))) x = ss := by
  subst ess
  have hder : HasDerivAt (fun x ↦ log ((2 * a1 * x + a3) / (a1 * p))) _ x :=
    ((((hasDerivAt_id' _).const_mul (2 * a1)).add_const a3).div_const (a1 * p)).log (by positivity)
  rw [hder.deriv]
  field_simp

/-- Without H₂, the derivative of the methane loss rate with respect to the methane concentration is (1 − ss)/taus. -/
theorem methane_loss_slope_in_methane (a1 a3 a4 x p ss taus : ℝ) (ha1 : 0 < a1) (ha3 : 0 < a3) (ha4 : 0 < a4) (hx : 0 < x)
    (hp : 0 < p) (hne : 2 * a1 * x + a4 * 0 + a3 ≠ 0)
    (ess : ss = 2 * a1 * x / (2 * a1 * x + a3)) (etaus : taus = (2 * a1 * x + a3) / (a1 * p)) :
    deriv (fun x ↦ a1 * x * (p / (2 * a1 * x + a4 * 0 + a3))) x = (1 - ss) / taus := by
  subst etaus ess
  have hder : HasDerivAt (fun x ↦ a1 * x * (p / (2 * a1 * x + a4 * 0 + a3))) _ x :=
    ((hasDerivAt_id' _).const_mul a1).fun_mul ((hasDerivAt_const _ p).fun_div ((((hasDerivAt_id' _).const_mul (2 * a1)).add_const (a4 * 0)).add_const a3) hne)
  rw [hder.deriv]
  field_simp
  ring

/-- The derivative of the methane oxidation term, counted as negative, with respect to the H₂ concentration at zero H₂ is a4·x/(taus·(2·a1·x + a3)). -/
theorem methane_tendency_slope_in_hydrogen (a1 a3 a4 x p taus : ℝ) (ha1 : 0 < a1) (ha3 : 0 < a3) (ha4 : 0 < a4) (hx : 0 < x)
    (hp : 0 < p) (hne : 2 * a1 * x + a4 * 0 + a3 ≠ 0)
    (etaus : taus = (2 * a1 * x + a3) / (a1 * p)) :
    deriv (fun y ↦ (-a1) * x * (p / (2 * a1 * x + a4 * y + a3))) 0 = a4 * x / (taus * (2 * a1 * x + a3)) := by
  subst etaus
  have hder : HasDerivAt (fun y ↦ (-a1) * x * (p / (2 * a1 * x + a4 * y + a3))) _ 0 :=
    ((hasDerivAt_const _ p).fun_div ((((hasDerivAt_id' _).const_mul a4).const_add (2 * a1 * x)).add_const a3) (by positivity)).const_mul ((-a1) * x)
  rw [hder.deriv]
  field_simp
  ring

/-- At zero H₂, the derivative of the H₂ loss rate with respect to the H₂ concentration is a4 times the OH concentration there, plus the surface uptake constant ad. -/
theorem hydrogen_loss_slope_at_zero_hydrogen (a1 a3 a4 ad x p : ℝ) (ha1 : 0 < a1) (ha3 : 0 < a3) (ha4 : 0 < a4) (had : 0 < ad)
    (hx : 0 < x) (hp : 0 < p) (hne : 2 * a1 * x + a4 * 0 + a3 ≠ 0) :
    deriv (fun y ↦ (a4 * (p / (2 * a1 * x + a4 * y + a3)) + ad) * y) 0 = a4 * p / (2 * a1 * x + a3) + ad := by
  have hder : HasDerivAt (fun y ↦ (a4 * (p / (2 * a1 * x + a4 * y + a3)) + ad) * y) _ 0 :=
    ((((hasDerivAt_const _ p).fun_div ((((hasDerivAt_id' _).const_mul a4).const_add (2 * a1 * x)).add_const a3) (by positivity)).const_mul a4).add_const ad).fun_mul (hasDerivAt_id' _)
  rw [hder.deriv]
  ring

/-- For w ≠ b, the scaled methane excess (exp(−b·t) − exp(−w·t))/(w − b) changes at the rate −b·ms + exp(−w·t): decay at rate b plus a source that decays at rate w. -/
theorem scaled_methane_excess_rate_equation (t b w ms : ℝ) (ht : 0 < t) (hb : 0 < b) (hw : 0 < w) (hne : w - b ≠ 0)
    (ems : ms = (exp ((-b) * t) - exp ((-w) * t)) / (w - b)) :
    deriv (fun t ↦ (exp ((-b) * t) - exp ((-w) * t)) / (w - b)) t = (-b) * ms + exp ((-w) * t) := by
  subst ems
  have hder : HasDerivAt (fun t ↦ (exp ((-b) * t) - exp ((-w) * t)) / (w - b)) _ t :=
    (((hasDerivAt_id' _).const_mul (-b)).exp.fun_sub ((hasDerivAt_id' _).const_mul (-w)).exp).div_const (w - b)
  rw [hder.deriv]
  field_simp
  ring

end MethanePerturbationsAndAHydrogenPulse
